import Mathlib

/-!
# Donor and acceptor ripples in a compensated semiconductor: free energy against friction

A semiconductor layer holds singly ionized donors and acceptors, both at uniform concentration C. Each has a small ripple along x, u cos kx for the donors and v cos kx for the acceptors. The premises are ideal mixing of the dopants, nondegenerate carriers in equilibrium, local neutrality, and a drag k_B T/D times the drift velocity on each dopant atom.

The ripple's free energy is proportional to P = u² + v² + r(u − v)², and friction enters through Q = u²/y1 + v²/y2. A joint mode decays as exp(−Λk²t), where Λ is a stationary value of P/Q.

Here y1 and y2 are the donor and acceptor diffusivities D at n = p = nᵢ, and r = C/(2nᵢ), with nᵢ the intrinsic carrier concentration. The half-sum of the amplitudes is mm = (u + v)/2, and their half-difference is dl = (u − v)/2.
-/

open Real

namespace DonorAndAcceptorRipplesInA

/-- For the ripple amplitudes u = y1 and v = −y2 (in common units), the quotient P/Q equals r(y1 + y2) + (y1² + y2²)/(y1 + y2). -/
theorem quotient_for_opposed_ripples_in_diffusivity_ratio (y1 y2 r : ℝ) (hy1 : 0 < y1) (hy2 : 0 < y2) (hr : 0 < r) :
    (y1 ^ 2 + y2 ^ 2 + r * (y1 + y2) ^ 2) / (y1 ^ 2 / y1 + y2 ^ 2 / y2) = r * (y1 + y2) + (y1 ^ 2 + y2 ^ 2) / (y1 + y2) := by
  field_simp
  ring

/-- The expression (1 + 1/(2r)) mm² + (1 + 2r) dl² minus the squared donor amplitude (mm + dl)² is the square of mm/√(2r) − √(2r) dl. -/
theorem donor_amplitude_bound_gap_eq_square (r mm dl : ℝ) (hr : 0 < r) (hmm : 0 < mm) (hdl : 0 < dl) :
    (1 + 1 / (2 * r)) * mm ^ 2 + (1 + 2 * r) * dl ^ 2 - (mm + dl) ^ 2 = (mm / √(2 * r) - √(2 * r) * dl) ^ 2 := by
  field_simp
  rw [Real.sq_sqrt (by positivity)]
  ring

end DonorAndAcceptorRipplesInA
